import Mathlib

/-!
# Directionality of a thin grating above a reflecting substrate

A thin grating is modelled as a current sheet in lossless oxide, a distance d above a lossless substrate. One diffraction order carries all radiated power, as TE plane waves emitted with equal amplitudes upward and downward. The current is prescribed, and the reflected wave crosses the sheet without rescattering.

Here r is the modulus of the substrate's reflection amplitude, so r² is the reflectance. The round-trip phase p includes the reflection phase: over silicon, p = 2k_z·d + π, with k_z the normal wavenumber in the oxide. In units of the power sent to one side in unbounded oxide, 1 + r² + 2r cos p leaves upward and 1 − r² enters the substrate. The directionality Dg is the upward share of the total power; its expression Dg = (1 + r² + 2r cos p)/(2 + 2r cos p) is taken as a premise.
-/

open Real

namespace DirectionalityOfAThinGratingAbove

/-- For positive r and p and a nonzero denominator, the directionality Dg = (1 + r² + 2r cos p)/(2 + 2r cos p) equals one minus the share of the power entering the substrate, (1 − r²)/(2(1 + r cos p)). -/
theorem directionality_eq_one_sub_downward_share (r p Dg : ℝ) (hr : 0 < r) (hp : 0 < p) (hne : 2 + 2 * r * cos p ≠ 0)
    (hne1 : 2 * (1 + r * cos p) ≠ 0)
    (eDg : Dg = (1 + r ^ 2 + 2 * r * cos p) / (2 + 2 * r * cos p)) :
    Dg = 1 - (1 - r ^ 2) / (2 * (1 + r * cos p)) := by
  subst eDg
  grind

/-- For positive r and p and a nonzero denominator, the directionality deviates from the even split by Dg − 1/2 = r(r + cos p)/(2(1 + r cos p)). -/
theorem directionality_deviation_from_even_split (r p Dg : ℝ) (hr : 0 < r) (hp : 0 < p) (hne : 2 + 2 * r * cos p ≠ 0)
    (hne1 : 2 * (1 + r * cos p) ≠ 0)
    (eDg : Dg = (1 + r ^ 2 + 2 * r * cos p) / (2 + 2 * r * cos p)) :
    Dg - 1 / 2 = r * (r + cos p) / (2 * (1 + r * cos p)) := by
  subst eDg
  grind

end DirectionalityOfAThinGratingAbove
